import Mathlib

/-!
# Hydrogen trapped during a dissociative chlorine dose

Cl₂ and H irreversibly fill an initially bare, randomly mixed surface; Cl₂ needs two neighbouring bare sites, H one. The constants k (chlorine) and q (hydrogen) count sites filled per site and unit time on the bare surface. At time t, usol is the bare fraction, ws its reciprocal, ysol the hydrogen coverage, and zsol = 1 + q/k − exp(−qt). Chlorine coverage grows at rate k·usol², hydrogen coverage at q·usol.

With n of Nn sites bare, a and asym both denote 2(q/k)(Nn − 1); pn is the probability that the next adsorption is hydrogen; fn is that event's mean hydrogen gain divided by the mean number of sites it fills; fprev is fn at n − 1.

In a variant with fixed site pairs, dpair is the fraction of pairs entirely bare, and hpair the fraction with one H and one bare site.
-/

open Real

namespace HydrogenTrappedDuringADissociativeChlorine

/-- For t > 0, the reciprocal bare fraction ws = (1 + k/q)·exp(qt) − k/q has the time derivative k + q·ws. -/
theorem reciprocal_bare_fraction_solves_linear_equation (k q t ws : ℝ) (hk : 0 < k) (hq : 0 < q) (ht : 0 < t)
    (ews : ws = (1 + k / q) * exp (q * t) - k / q) :
    deriv (fun t ↦ (1 + k / q) * exp (q * t) - k / q) t = k + q * ws := by
  subst ews
  have hder : HasDerivAt (fun t ↦ (1 + k / q) * exp (q * t) - k / q) _ t :=
    (((hasDerivAt_id' _).const_mul q).exp.const_mul (1 + k / q)).sub_const (k / q)
  rw [hder.deriv]
  field_simp
  ring

/-- For t > 0, the bare fraction usol = (q/k)·exp(−qt)/[1 + q/k − exp(−qt)] has the time derivative −k·usol² − q·usol. -/
theorem bare_fraction_solves_rate_equation (k q t usol : ℝ) (hk : 0 < k) (hq : 0 < q) (ht : 0 < t)
    (hne : 1 + q / k - exp ((-q) * t) ≠ 0)
    (eusol : usol = q / k * exp ((-q) * t) / (1 + q / k - exp ((-q) * t))) :
    deriv (fun t ↦ q / k * exp ((-q) * t) / (1 + q / k - exp ((-q) * t))) t = (-k) * usol ^ 2 - q * usol := by
  subst eusol
  have hder : HasDerivAt (fun t ↦ q / k * exp ((-q) * t) / (1 + q / k - exp ((-q) * t))) _ t :=
    (((hasDerivAt_id' _).const_mul (-q)).exp.const_mul (q / k)).fun_div (((hasDerivAt_id' _).const_mul (-q)).exp.const_sub (1 + q / k)) hne
  rw [hder.deriv]
  field_simp
  ring

/-- For t > 0, the hydrogen coverage (q/k)·ln{[1 + q/k − exp(−qt)]/(q/k)} has the time derivative q·usol. -/
theorem hydrogen_coverage_solves_rate_equation (k q t usol : ℝ) (hk : 0 < k) (hq : 0 < q) (ht : 0 < t)
    (hne : 1 + q / k - exp ((-q) * t) ≠ 0)
    (eusol : usol = q / k * exp ((-q) * t) / (1 + q / k - exp ((-q) * t))) :
    deriv (fun t ↦ q / k * log ((1 + q / k - exp ((-q) * t)) / (q / k))) t = q * usol := by
  subst eusol
  have hder : HasDerivAt (fun t ↦ q / k * log ((1 + q / k - exp ((-q) * t)) / (q / k))) _ t :=
    (((((hasDerivAt_id' _).const_mul (-q)).exp.const_sub (1 + q / k)).div_const (q / k)).log (by positivity)).const_mul (q / k)
  rw [hder.deriv]
  field_simp

/-- The logarithmic expression for the hydrogen coverage vanishes at t = 0. -/
theorem hydrogen_coverage_initially_zero (k q : ℝ) (hk : 0 < k) (hq : 0 < q) :
    q / k * log ((1 + q / k - exp ((-q) * 0)) / (q / k)) = 0 := by
  norm_num

/-- For t > 0, the chlorine filling rate k·usol² equals (q/k)(1 + q/k − zsol)/zsol² times the time derivative of zsol. -/
theorem chlorine_filling_rate_in_substituted_variable (k q t usol zsol : ℝ) (hk : 0 < k) (hq : 0 < q) (ht : 0 < t)
    (hne : 1 + q / k - exp ((-q) * t) ≠ 0) (hne1 : zsol ^ 2 ≠ 0)
    (eusol : usol = q / k * exp ((-q) * t) / (1 + q / k - exp ((-q) * t)))
    (ezsol : zsol = 1 + q / k - exp ((-q) * t)) :
    k * usol ^ 2 = q / k * (1 + q / k - zsol) * deriv (fun t ↦ 1 + q / k - exp ((-q) * t)) t / zsol ^ 2 := by
  subst ezsol eusol
  have hder : HasDerivAt (fun t ↦ 1 + q / k - exp ((-q) * t)) _ t :=
    ((hasDerivAt_id' _).const_mul (-q)).exp.const_sub (1 + q / k)
  rw [hder.deriv]
  field_simp
  ring

/-- With the hydrogen event probability pn = a/(a + n − 1), hydrogen's share pn/(2 − pn) of the sites filled equals fn = a/(a + 2n − 2). -/
theorem hydrogen_site_share_from_event_probability (a n fn pn : ℝ) (ha : 0 < a) (hn : 0 < n) (hne : a + 2 * n - 2 ≠ 0)
    (hne1 : a + n - 1 ≠ 0) (hne2 : 2 - pn ≠ 0) (efn : fn = a / (a + 2 * n - 2))
    (epn : pn = a / (a + n - 1)) :
    pn / (2 - pn) = fn := by
  subst epn efn
  field_simp
  ring

/-- With asym = 2(q/k)(Nn − 1), hydrogen's share asym/(asym + 2n − 2) of the sites filled equals (q/k)/[q/k + (n − 1)/(Nn − 1)]. -/
theorem hydrogen_site_share_in_terms_of_rate_ratio (k q n Nn asym : ℝ) (hk : 0 < k) (hq : 0 < q) (hn : 0 < n) (hNn : 0 < Nn)
    (hne : asym + 2 * n - 2 ≠ 0) (hne1 : q / k + (n - 1) / (Nn - 1) ≠ 0) (hne2 : Nn - 1 ≠ 0)
    (easym : asym = 2 * (q / k) * (Nn - 1)) :
    asym / (asym + 2 * n - 2) = q / k / (q / k + (n - 1) / (Nn - 1)) := by
  subst easym
  field_simp
  ring

/-- The combination fn + (1 − pn)·fprev of hydrogen's shares at n and n − 1 bare sites equals the hydrogen event probability pn plus the correction (1 − pn)(fprev − fn). -/
theorem successive_site_shares_give_event_probability_plus_correction (a n fn fprev pn : ℝ) (ha : 0 < a) (hn : 0 < n) (hne : a + 2 * n - 2 ≠ 0)
    (hne1 : a + 2 * n - 4 ≠ 0) (hne2 : a + n - 1 ≠ 0) (efn : fn = a / (a + 2 * n - 2))
    (efprev : fprev = a / (a + 2 * n - 4)) (epn : pn = a / (a + n - 1)) :
    fn + (1 - pn) * fprev = pn + (1 - pn) * (fprev - fn) := by
  subst epn efprev efn
  field_simp
  ring

/-- For t > 0, the hydrogen coverage and the bare fraction are related by ysol = (q/k)·ln[(1 + q/k)/(usol + q/k)]. -/
theorem hydrogen_coverage_in_terms_of_bare_fraction (k q t usol ysol : ℝ) (hk : 0 < k) (hq : 0 < q) (ht : 0 < t)
    (hne : 1 + q / k - exp ((-q) * t) ≠ 0) (hne1 : usol + q / k ≠ 0)
    (eusol : usol = q / k * exp ((-q) * t) / (1 + q / k - exp ((-q) * t)))
    (eysol : ysol = q / k * log ((1 + q / k - exp ((-q) * t)) / (q / k))) :
    ysol = q / k * log ((1 + q / k) / (usol + q / k)) := by
  subst eysol eusol
  grind

/-- For fixed pairs, take dpair = exp(−(k + 2q)t) and hpair = [2q/(k + q)]·[exp(−qt) − exp(−(k + 2q)t)]. For t > 0, the time derivative of hpair is then 2q·dpair − q·hpair. -/
theorem half_filled_pair_fraction_solves_rate_equation (k q t dpair hpair : ℝ) (hk : 0 < k) (hq : 0 < q) (ht : 0 < t)
    (edpair : dpair = exp ((-(k + 2 * q)) * t))
    (ehpair : hpair = 2 * q / (k + q) * (exp ((-q) * t) - exp ((-(k + 2 * q)) * t))) :
    deriv (fun t ↦ 2 * q / (k + q) * (exp ((-q) * t) - exp ((-(k + 2 * q)) * t))) t = 2 * q * dpair - q * hpair := by
  subst ehpair edpair
  have hder : HasDerivAt (fun t ↦ 2 * q / (k + q) * (exp ((-q) * t) - exp ((-(k + 2 * q)) * t))) _ t :=
    (((hasDerivAt_id' _).const_mul (-q)).exp.fun_sub ((hasDerivAt_id' _).const_mul (-(k + 2 * q))).exp).const_mul (2 * q / (k + q))
  rw [hder.deriv]
  field_simp
  ring

end HydrogenTrappedDuringADissociativeChlorine
